import Mathlib

/-!
# Flushing a well-mixed volume connected to a stagnant pocket with diffusion

A well-mixed volume W1 is flushed by clean water at flow Qs and exchanges a flow qs with a stagnant pocket of volume W2, depth Ls and cross-section W2/Ls. Flows are constant and there is no adsorption. In the pocket, solute diffuses with constant diffusivity Ds; x runs from the mouth (x = 0) to the closed end (x = Ls). A mode decaying at rate r in time t has pocket concentration cos(z(1 − x/Ls))·exp(−rt), with dimensionless wavenumber z. The diffusion equation requires z² = r·Ls²/Ds. The solute balances at the mouth and in W1 give the decay condition z·cot z/(r·W2) = 1/qs + 1/(Qs − r·W1), taken here as given. For small z, z·cot z ≈ 1 − z²/3; the limit z·cot z → 1 describes a uniform pocket. All parameters, r and z are positive.
-/

open Real

namespace FlushingAWellMixedVolumeConnected

/-- Diffusivity times cross-section times the x-derivative of the profile cos(z(1 − x/Ls)) at the mouth, which is the amplitude of the solute outflow, equals (Ds·z²/Ls²)·W2·sin z/z. The factor Ds·z²/Ls² is the mode's decay rate. -/
theorem mode_outflow_amplitude_at_mouth (W2 Ds Ls z : ℝ) (hW2 : 0 < W2) (hDs : 0 < Ds) (hLs : 0 < Ls) (hz : 0 < z) :
    Ds * (W2 / Ls) * deriv (fun x ↦ cos (z * (1 - x / Ls))) 0 = Ds * z ^ 2 / Ls ^ 2 * W2 * sin z / z := by
  have hder : HasDerivAt (fun x ↦ cos (z * (1 - x / Ls))) _ 0 :=
    ((((hasDerivAt_id' _).div_const Ls).const_sub 1).const_mul z).cos
  rw [hder.deriv]
  grind

/-- For Qs − r·W1 ≠ 0, the difference of the two sides of the decay condition with z·cot z replaced by 1, multiplied by r·qs·(Qs − r·W1)/W1, equals r² − r·((Qs + qs)/W1 + qs/W2) + Qs·qs/(W1·W2). This is the quadratic for the decay rates of two well-mixed volumes. -/
theorem uniform_pocket_condition_clears_to_quadratic (W1 W2 Qs qs r : ℝ) (hW1 : 0 < W1) (hW2 : 0 < W2) (hQs : 0 < Qs) (hqs : 0 < qs)
    (hr : 0 < r) (hne : Qs - r * W1 ≠ 0) :
    (1 / (r * W2) - 1 / qs - 1 / (Qs - r * W1)) * r * qs * (Qs - r * W1) / W1 = r ^ 2 - r * ((Qs + qs) / W1 + qs / W2) + Qs * qs / (W1 * W2) := by
  field_simp
  ring

/-- With z² = r·Ls²/Ds, the term z²/(3·r·W2), which is subtracted on the left side of the decay condition at first order in z², equals Ls/(3·Ds·(W2/Ls)). This is the depth divided by three times the product of diffusivity and cross-section, independent of the rate r. -/
theorem first_order_diffusion_term_independent_of_rate (W2 r Ds Ls : ℝ) (hW2 : 0 < W2) (hr : 0 < r) (hDs : 0 < Ds) (hLs : 0 < Ls) :
    r * Ls ^ 2 / Ds / (3 * r * W2) = Ls / (3 * Ds * (W2 / Ls)) := by
  field_simp

end FlushingAWellMixedVolumeConnected
